import Mathlib

/-!
# Sum-rule bound on the electron inelastic mean free path

An electron of kinetic energy ev moves inside a resist and loses energy to the electrons of the medium. In the leading Bethe form, with a nonnegative loss function that obeys the f-sum rule and the static sum rule, its inelastic mean free path is at least 2·a₀·ev/B, where B = ep1·c1·log(4·ev·c1/ep1), provided 4·ev·c1/ep1 ≥ e. Here a₀ is the Bohr radius, e the base of natural logarithms, log the natural logarithm, ep1 the plasmon energy and c1 = √(1 − 1/εs), with εs the static electronic permittivity relative to vacuum.

The derivation compares log(4·ev/w) = l − log x with the function (l − 1)·x/2 + (l + 1)/(2·x). Here w is the energy loss, x = w·c1/ep1 is the loss in units of ep1/c1, and l = log(4·ev·c1/ep1).
-/

open Real

namespace SumRuleBoundOnTheElectron

/-- The difference between the comparison function (l − 1)·x/2 + (l + 1)/(2·x) and the Bethe logarithm l − log x has the derivative (x − 1)·((l − 1)·x + l + 1)/(2·x²) with respect to the scaled energy loss x. -/
theorem deriv_comparison_function_sub_bethe_log (x l : ℝ) (hx : 0 < x) (hl : 0 < l) :
    deriv (fun x ↦ (l - 1) * x / 2 + (l + 1) / (2 * x) - l + log x) x = (x - 1) * ((l - 1) * x + l + 1) / (2 * x ^ 2) := by
  have hder : HasDerivAt (fun x ↦ (l - 1) * x / 2 + (l + 1) / (2 * x) - l + log x) _ x :=
    (((((hasDerivAt_id' _).const_mul (l - 1)).div_const 2).fun_add ((hasDerivAt_const _ (l + 1)).fun_div ((hasDerivAt_id' _).const_mul 2) (by positivity))).sub_const l).fun_add ((hasDerivAt_id' _).log (by positivity))
  rw [hder.deriv]
  field_simp
  ring

/-- The derivative of the denominator B of the mean free path bound with respect to the plasmon energy ep1, at fixed ev and c1, is c1·(log(4·ev·c1/ep1) − 1). -/
theorem deriv_bound_denominator_wrt_plasmon_energy (ev ep1 c1 : ℝ) (hev : 0 < ev) (hep1 : 0 < ep1) (hc1 : 0 < c1) :
    deriv (fun ep1 ↦ ep1 * c1 * log (4 * ev * c1 / ep1)) ep1 = c1 * (log (4 * ev * c1 / ep1) - 1) := by
  have hder : HasDerivAt (fun ep1 ↦ ep1 * c1 * log (4 * ev * c1 / ep1)) _ ep1 :=
    ((hasDerivAt_id' _).mul_const c1).fun_mul (((hasDerivAt_const _ (4 * ev * c1)).fun_div (hasDerivAt_id' _) (by positivity)).log (by positivity))
  rw [hder.deriv]
  field_simp
  ring

/-- The derivative of the denominator B of the mean free path bound with respect to the permittivity factor c1, at fixed ev and ep1, is ep1·(log(4·ev·c1/ep1) + 1). -/
theorem deriv_bound_denominator_wrt_permittivity_factor (ev ep1 c1 : ℝ) (hev : 0 < ev) (hep1 : 0 < ep1) (hc1 : 0 < c1) :
    deriv (fun c1 ↦ ep1 * c1 * log (4 * ev * c1 / ep1)) c1 = ep1 * (log (4 * ev * c1 / ep1) + 1) := by
  have hder : HasDerivAt (fun c1 ↦ ep1 * c1 * log (4 * ev * c1 / ep1)) _ c1 :=
    ((hasDerivAt_id' _).const_mul ep1).fun_mul ((((hasDerivAt_id' _).const_mul (4 * ev)).div_const ep1).log (by positivity))
  rw [hder.deriv]
  field_simp

end SumRuleBoundOnTheElectron
